import Mathlib

/-!
# Self-limited charge transfer from a donor sheet to a two-dimensional channel

A uniform donor sheet lies parallel to a thin channel, across a linear dielectric. Electrons pass from a sharp donor level into the channel's single parabolic, isotropic band at zero temperature, without an external field. The donor level stays partly emptied.

ee is the elementary charge, ep the absolute permittivity of the dielectric, dd the spacing of the sheets, and Dl the height of the donor level above the conduction edge before any transfer. gg is the channel's density of states per area and energy. The self-limited number of transferred electrons per area is Dl / (1/gg + ee²·dd/ep), called ns in the first theorem. The band-filling length is ep/(ee²·gg).

For the band, gs is the total degeneracy (spin times valley), mc the mass and hb the reduced Planck constant; they give the density of states gs·mc/(2π·hb²).
-/

open Real

namespace SelfLimitedChargeTransferFromA

/-- At the self-limited density, the energy per area relative to the state without transfer, summed from the level offset, band filling and the electric field, equals −Dl·ns/2. -/
theorem transfer_energy_at_self_limited_density (gg ee ep dd Dl ns : ℝ) (hgg : 0 < gg) (hee : 0 < ee) (hep : 0 < ep) (hdd : 0 < dd)
    (hDl : 0 < Dl) (ens : ns = Dl / (1 / gg + ee ^ 2 * dd / ep)) :
    (-Dl) * ns + ns ^ 2 / (2 * gg) + ee ^ 2 * ns ^ 2 * dd / (2 * ep) = (-Dl) * ns / 2 := by
  subst ens
  field_simp
  ring

/-- The band-filling length equals the Bohr radius for the band mass and the permittivity of the dielectric, 4π·ep·hb²/(mc·ee²), divided by twice the total degeneracy. -/
theorem band_filling_length_eq_bohr_radius_div_twice_degeneracy (gs mc hb ee ep : ℝ) (hgs : 0 < gs) (hmc : 0 < mc) (hhb : 0 < hb) (hee : 0 < ee)
    (hep : 0 < ep) :
    ep / (ee ^ 2 * (gs * mc / (2 * π * hb ^ 2))) = 4 * π * ep * hb ^ 2 / (mc * ee ^ 2) / (2 * gs) := by
  field_simp
  ring

/-- The derivative of the logarithm of the self-limited density with respect to the spacing, multiplied by the spacing, equals minus the spacing divided by the sum of the spacing and the band-filling length. -/
theorem spacing_mul_deriv_log_self_limited_density (gg ee ep dd Dl : ℝ) (hgg : 0 < gg) (hee : 0 < ee) (hep : 0 < ep) (hdd : 0 < dd)
    (hDl : 0 < Dl) :
    deriv (fun dd ↦ log (Dl / (1 / gg + ee ^ 2 * dd / ep))) dd * dd = (-dd) / (dd + ep / (ee ^ 2 * gg)) := by
  have hder : HasDerivAt (fun dd ↦ log (Dl / (1 / gg + ee ^ 2 * dd / ep))) _ dd :=
    ((hasDerivAt_const _ Dl).fun_div ((((hasDerivAt_id' _).const_mul (ee ^ 2)).div_const ep).const_add (1 / gg)) (by positivity)).log (by positivity)
  rw [hder.deriv]
  field_simp
  ring

end SelfLimitedChargeTransferFromA
